import Mathlib

/-!
# Deprotection of a resist with gamma-distributed site reactivities

During a resist's post-exposure bake, sites, all initially protected, react irreversibly and independently at rate κH. The acid density H is uniform and constant. Each site keeps its rate constant κ, drawn from a gamma distribution with mean k and variance wk², so w is the squared relative width. With dimensionless time τ = kHt, the protected fraction is m = (1 + wτ)^(−1/w); uniform sites give e^(−τ).

In the first theorem, z is the integration variable in the logarithmic excess ln(m/e^(−τ)) = (1/w) ∫ z/(1 + z) dz, taken from 0 to wτ; z − z² is the lower bound used for the integrand.

In the second theorem, z is the dimensionless time τ, log is the natural logarithm, and −log(1 + wz)/w is ln m, differentiated with respect to z.
-/

open Real

namespace DeprotectionOfAResistWithGamma

/-- For z > 0, the integrand z/(1 + z) of the logarithmic excess exceeds z − z² by exactly z³/(1 + z). -/
theorem excess_integrand_minus_quadratic_bound (z : ℝ) (hz : 0 < z) :
    z / (1 + z) - (z - z ^ 2) = z ^ 3 / (1 + z) := by
  field_simp
  ring

/-- For squared relative width w > 0 and dimensionless time z > 0, with ln m = −log(1 + wz)/w, the quantity −z · d(ln m)/dz equals z/(1 + wz). This is minus the slope of the protected fraction against time on logarithmic axes. -/
theorem log_log_slope_of_protected_fraction (w z : ℝ) (hw : 0 < w) (hz : 0 < z) :
    (-z) * deriv (fun z ↦ (-log (1 + w * z)) / w) z = z / (1 + w * z) := by
  have hder : HasDerivAt (fun z ↦ (-log (1 + w * z)) / w) _ z :=
    ((((hasDerivAt_id' _).const_mul w).const_add 1).log (by positivity)).fun_neg.div_const w
  rw [hder.deriv]
  field_simp

end DeprotectionOfAResistWithGamma
